import Mathlib

/-!
# Resonance shifts and splitting of the NV⁻ centre

The ground-state spin S = 1 of an NV⁻ centre has the levels |+1⟩, |0⟩ and |−1⟩ along its threefold axis z. Energies are divided by h, and γ = gμB/h. The symbol b3 is γBz, for the axial magnetic field Bz.

In the first theorem there is no transverse magnetic field, and |0⟩ is uncoupled from the other two levels. Electric field and strain couple |+1⟩ and |−1⟩ with magnitude p1. The two resonance frequencies from |0⟩ then differ by 2√(b3² + p1²).

In the other theorems electric field and strain are absent. The symbol t is the zero-field splitting D, and b1 is γBx, for a weak transverse magnetic field Bx. The level shifts are taken from second-order perturbation theory for separate levels: b1²/(2(t + b3)) for |+1⟩, b1²/(2(t − b3)) for |−1⟩ and −b1²t/(t² − b3²) for |0⟩.
-/

open Real

namespace ResonanceShiftsAndSplittingOfThe

/-- The derivative of half the difference of the two resonance frequencies, √(b3² + p1²), with respect to the axial field term b3 is b3/√(b3² + p1²). -/
theorem deriv_half_splitting_wrt_axial_field (b3 p1 : ℝ) (hb3 : 0 < b3) (hp1 : 0 < p1) :
    deriv (fun b3 ↦ √(b3 ^ 2 + p1 ^ 2)) b3 = b3 / √(b3 ^ 2 + p1 ^ 2) := by
  have hder : HasDerivAt (fun b3 ↦ √(b3 ^ 2 + p1 ^ 2)) _ b3 :=
    (((hasDerivAt_id' _).fun_pow 2).add_const (p1 ^ 2)).sqrt (by positivity)
  rw [hder.deriv]
  ring

/-- The second-order shift of |+1⟩ minus that of |0⟩ equals b1²(3t − b3)/(2(t² − b3²)). This is the change that the transverse magnetic field makes in the resonance between |0⟩ and |+1⟩. -/
theorem upper_resonance_shift_from_level_shifts (t b1 b3 : ℝ) (ht : 0 < t) (hb1 : 0 < b1) (hb3 : 0 < b3) (hne : t ^ 2 - b3 ^ 2 ≠ 0)
    (hne1 : 2 * (t ^ 2 - b3 ^ 2) ≠ 0) :
    b1 ^ 2 * t / (t ^ 2 - b3 ^ 2) + b1 ^ 2 / (2 * (t + b3)) = b1 ^ 2 * (3 * t - b3) / (2 * (t ^ 2 - b3 ^ 2)) := by
  field_simp
  ring

/-- The second-order shift of |−1⟩ minus that of |0⟩ equals b1²(3t + b3)/(2(t² − b3²)). This is the change that the transverse magnetic field makes in the resonance between |0⟩ and |−1⟩. -/
theorem lower_resonance_shift_from_level_shifts (t b1 b3 : ℝ) (ht : 0 < t) (hb1 : 0 < b1) (hb3 : 0 < b3) (hne : t ^ 2 - b3 ^ 2 ≠ 0)
    (hne1 : 2 * (t - b3) ≠ 0) (hne2 : 2 * (t ^ 2 - b3 ^ 2) ≠ 0) :
    b1 ^ 2 * t / (t ^ 2 - b3 ^ 2) + b1 ^ 2 / (2 * (t - b3)) = b1 ^ 2 * (3 * t + b3) / (2 * (t ^ 2 - b3 ^ 2)) := by
  grind

end ResonanceShiftsAndSplittingOfThe
